import Mathlib

/-!
# Debye–Hückel correlation energy and chemical potential of a thermal electron–hole plasma

Electrons and holes in a semiconductor form a uniform, neutral plasma with a temperature-independent dielectric constant ε. The premises are Boltzmann statistics, weak coupling, and a screening length long compared with the thermal length. The ring sum (RPA) then reduces to the Debye–Hückel correlation free energy per volume, f = −t·κ³/(12π), which is taken as given here.

The symbols, all positive, are:
t = k_B·T, the thermal energy;
w = e²/(4π·ε₀·ε), the Coulomb coupling in SI units, so that w/t is the Coulomb length;
nn, the total carrier density, electrons plus holes.

The screening wave number is κ = √(4π·w·nn/t). The correlation energy per carrier is −t²·∂(f/t)/∂t divided by nn, with the derivative taken at fixed nn and w. The correlation part of a carrier's chemical potential is ∂f/∂nn at fixed t and w.
-/

open Real

namespace DebyeHCkelCorrelationEnergyAnd

/-- With f/t = −κ³/(12π), the Debye–Hückel correlation energy per carrier, −t²·∂(f/t)/∂t at fixed density divided by nn, equals −w·κ/2. -/
theorem correlation_energy_per_carrier_eq_neg_half_coupling_mul_kappa (t w nn : ℝ) (ht : 0 < t) (hw : 0 < w) (hnn : 0 < nn) :
    (-t ^ 2) * deriv (fun t ↦ (-(√(4 * π * w * nn / t)) ^ 3) / (12 * π)) t / nn = (-w) * √(4 * π * w * nn / t) / 2 := by
  have hder : HasDerivAt (fun t ↦ (-(√(4 * π * w * nn / t)) ^ 3) / (12 * π)) _ t :=
    ((((hasDerivAt_const _ (4 * π * w * nn)).fun_div (hasDerivAt_id' _) (by positivity)).sqrt (by positivity)).fun_pow 3).fun_neg.div_const (12 * π)
  rw [hder.deriv]
  field_simp
  ring

/-- The correlation part of the chemical potential, the derivative of the Debye–Hückel free energy per volume −t·κ³/(12π) with respect to the carrier density nn at fixed temperature, equals −w·κ/2. -/
theorem correlation_chemical_potential_eq_neg_half_coupling_mul_kappa (t w nn : ℝ) (ht : 0 < t) (hw : 0 < w) (hnn : 0 < nn) :
    deriv (fun nn ↦ (-t) * (√(4 * π * w * nn / t)) ^ 3 / (12 * π)) nn = (-w) * √(4 * π * w * nn / t) / 2 := by
  have hder : HasDerivAt (fun nn ↦ (-t) * (√(4 * π * w * nn / t)) ^ 3 / (12 * π)) _ nn :=
    ((((((hasDerivAt_id' _).const_mul (4 * π * w)).div_const t).sqrt (by positivity)).fun_pow 3).const_mul (-t)).div_const (12 * π)
  rw [hder.deriv]
  field_simp
  ring

end DebyeHCkelCorrelationEnergyAnd
